import Mathlib

/-!
# Softening and damping of a resonator by single-electron tunnelling

A resonator's island exchanges single electrons with a reservoir. At displacement xs, its gate capacitance is modelled as Cx = C0/(5−xs), C0 constant; Cc is the capacitance to grounded contacts, Vs the gate voltage, −es the electron charge. With Ns and Ns+1 excess electrons, the island potentials are ph0, ph1 and the energies (field energy minus source work) U0, U1.

En is the addition energy relative to the chemical potential, th = k_BT, nF the Fermi function, gs the degeneracy, Ga the tunnelling rate per state, Win, Wout the entry and exit rates, Gt or Gs the relaxation rate, occ the stationary occupation. A contrasting biased model has entry rate gs·exp(En/Eb), exit rate Ga, occupation fb.

At angular frequency w, the stiffness and viscous coefficient changes are taken as dks = −Ks·Gs²/(Gs²+w²) and dgs = Ks·Gs/(Gs²+w²), with Ks = −F²·d(occ)/d(En) and F the force step per electron.
-/

open Real

namespace SofteningAndDampingOfAResonator

/-- With Ns excess electrons, the field energy of the two capacitors minus the work of the gate voltage source equals (Cx + Cc)·ph0²/2 − Cx·Vs²/2. -/
theorem island_energy_in_terms_of_total_capacitance (xs Vs Cc C0 es Ns Cx ph0 U0 : ℝ) (hxs : 0 < xs) (hVs : 0 < Vs) (hCc : 0 < Cc)
    (hC0 : 0 < C0) (hes : 0 < es) (hNs : 0 < Ns) (hne : 5 - xs ≠ 0) (hne1 : Cx + Cc ≠ 0)
    (eCx : Cx = C0 / (5 - xs)) (eph0 : ph0 = (Cx * Vs - Ns * es) / (Cx + Cc))
    (eU0 : U0 = Cc * ph0 ^ 2 / 2 + Cx * (Vs - ph0) ^ 2 / 2 - Vs * Cx * (Vs - ph0)) :
    U0 = (Cx + Cc) * ph0 ^ 2 / 2 - Cx * Vs ^ 2 / 2 := by
  subst eU0 eph0 eCx
  ring

/-- For the gate capacitance Cx = C0/(5 − xs), at fixed charge and gate voltage, the derivative of the island potential with respect to displacement is (dCx/dxs)·(Vs − ph0)/(Cx + Cc). -/
theorem island_potential_derivative_in_displacement (xs Vs Cc C0 es Ns Cx ph0 : ℝ) (hxs : 0 < xs) (hVs : 0 < Vs) (hCc : 0 < Cc)
    (hC0 : 0 < C0) (hes : 0 < es) (hNs : 0 < Ns) (hne : 5 - xs ≠ 0) (hne1 : Cx + Cc ≠ 0)
    (hne2 : C0 / (5 - xs) + Cc ≠ 0) (eCx : Cx = C0 / (5 - xs))
    (eph0 : ph0 = (Cx * Vs - Ns * es) / (Cx + Cc)) :
    deriv (fun xs ↦ (C0 / (5 - xs) * Vs - Ns * es) / (C0 / (5 - xs) + Cc)) xs = deriv (fun xs ↦ C0 / (5 - xs)) xs * (Vs - ph0) / (Cx + Cc) := by
  subst eph0 eCx
  have hder1 : HasDerivAt (fun xs ↦ (C0 / (5 - xs) * Vs - Ns * es) / (C0 / (5 - xs) + Cc)) _ xs :=
    ((((hasDerivAt_const _ C0).fun_div ((hasDerivAt_id' _).const_sub 5) hne).mul_const Vs).sub_const (Ns * es)).fun_div (((hasDerivAt_const _ C0).fun_div ((hasDerivAt_id' _).const_sub 5) hne).add_const Cc) hne2
  have hder2 : HasDerivAt (fun xs ↦ C0 / (5 - xs)) _ xs :=
    (hasDerivAt_const _ C0).fun_div ((hasDerivAt_id' _).const_sub 5) hne
  rw [hder1.deriv, hder2.deriv]
  grind

/-- Adding one electron changes the electrostatic energy by the electron charge −es times the average of the island potentials before and after the addition. -/
theorem charging_energy_eq_electron_charge_times_mean_potential (xs Vs Cc C0 es Ns Cx ph0 U0 ph1 U1 : ℝ) (hxs : 0 < xs) (hVs : 0 < Vs) (hCc : 0 < Cc)
    (hC0 : 0 < C0) (hes : 0 < es) (hNs : 0 < Ns) (hne : 5 - xs ≠ 0) (hne1 : Cx + Cc ≠ 0)
    (eCx : Cx = C0 / (5 - xs)) (eph0 : ph0 = (Cx * Vs - Ns * es) / (Cx + Cc))
    (eU0 : U0 = Cc * ph0 ^ 2 / 2 + Cx * (Vs - ph0) ^ 2 / 2 - Vs * Cx * (Vs - ph0))
    (eph1 : ph1 = (Cx * Vs - (Ns + 1) * es) / (Cx + Cc))
    (eU1 : U1 = Cc * ph1 ^ 2 / 2 + Cx * (Vs - ph1) ^ 2 / 2 - Vs * Cx * (Vs - ph1)) :
    U1 - U0 = (-es) * (ph0 + ph1) / 2 := by
  subst eU1 eph1 eU0 eph0 eCx
  grind

/-- The entry rate gs·Ga·nF and the exit rate Ga·(1 − nF) add up to the relaxation rate Ga·(1 + (gs − 1)·nF). -/
theorem entry_and_exit_rates_sum_to_relaxation_rate (En th gs Ga nF Gt Win Wout : ℝ) (hth : 0 < th) (hgs : 0 < gs) (hGa : 0 < Ga)
    (enF : nF = 1 / (1 + exp (En / th))) (eGt : Gt = Ga * (1 + (gs - 1) * nF))
    (eWin : Win = gs * Ga * nF) (eWout : Wout = Ga * (1 - nF)) :
    Win + Wout = Gt := by
  subst eWout eWin eGt enF
  ring

/-- The derivative of the stationary occupation occ = 1/(1 + exp(En/th)/gs) with respect to the addition energy is −occ·(1 − occ)/th. -/
theorem equilibrium_occupation_slope (En th gs occ : ℝ) (hth : 0 < th) (hgs : 0 < gs)
    (eocc : occ = 1 / (1 + exp (En / th) / gs)) :
    deriv (fun En ↦ 1 / (1 + exp (En / th) / gs)) En = (-occ) * (1 - occ) / th := by
  subst eocc
  have hder : HasDerivAt (fun En ↦ 1 / (1 + exp (En / th) / gs)) _ En :=
    (hasDerivAt_const _ 1).fun_div ((((hasDerivAt_id' _).div_const th).exp.div_const gs).const_add 1) (by positivity)
  rw [hder.deriv]
  field_simp
  ring

/-- In the biased model, with entry rate gs·exp(En/Eb), constant energy scale Eb > 0 and constant exit rate Ga, the stationary occupation fb is the entry rate divided by the sum of both rates. Its derivative with respect to the addition energy is fb·(1 − fb)/Eb. -/
theorem biased_occupation_slope (En gs Ga Eb fb : ℝ) (hgs : 0 < gs) (hGa : 0 < Ga) (hEb : 0 < Eb)
    (efb : fb = gs * exp (En / Eb) / (gs * exp (En / Eb) + Ga)) :
    deriv (fun En ↦ gs * exp (En / Eb) / (gs * exp (En / Eb) + Ga)) En = fb * (1 - fb) / Eb := by
  subst efb
  have hder : HasDerivAt (fun En ↦ gs * exp (En / Eb) / (gs * exp (En / Eb) + Ga)) _ En :=
    (((hasDerivAt_id' _).div_const Eb).exp.const_mul gs).fun_div ((((hasDerivAt_id' _).div_const Eb).exp.const_mul gs).add_const Ga) (by positivity)
  rw [hder.deriv]
  field_simp

/-- When the relaxation rate equals the angular frequency w, the added viscous coefficient is Ks/(2w). -/
theorem damping_at_rate_equal_to_frequency (w Ks : ℝ) (hw : 0 < w) (hKs : 0 < Ks) :
    Ks * w / (w ^ 2 + w ^ 2) = Ks / (2 * w) := by
  field_simp
  ring

/-- The reduction in stiffness −dks divided by the added viscous coefficient dgs equals the relaxation rate Gs. -/
theorem softening_over_damping_eq_relaxation_rate (w Gs Ks dgs dks : ℝ) (hw : 0 < w) (hGs : 0 < Gs) (hKs : 0 < Ks)
    (edgs : dgs = Ks * Gs / (Gs ^ 2 + w ^ 2))
    (edks : dks = (-Ks) * Gs ^ 2 / (Gs ^ 2 + w ^ 2)) :
    (-dks) / dgs = Gs := by
  subst edks edgs
  field_simp

/-- At fixed coupling Ks and angular frequency w, the added viscous coefficient is unchanged when the relaxation rate Gs is replaced by w²/Gs. -/
theorem damping_invariant_under_rate_inversion (w Gs Ks dgs : ℝ) (hw : 0 < w) (hGs : 0 < Gs) (hKs : 0 < Ks)
    (edgs : dgs = Ks * Gs / (Gs ^ 2 + w ^ 2)) :
    Ks * (w ^ 2 / Gs) / ((w ^ 2 / Gs) ^ 2 + w ^ 2) = dgs := by
  subst edgs
  field_simp
  ring

end SofteningAndDampingOfAResonator
